import Mathlib

/-!
# Screening of an electron sheet between two gates: thin-sheet potential and in-plane flux correction

An electron sheet lies at z = 0 in a dielectric between grounded ideal metal gates at z = ±L (SI units, absolute permittivities). A static sheet charge of unit amplitude and in-plane wave number k produces a potential even in z, taken for 0 ≤ z ≤ L as φ(z) = sinh(k(L − z))/(2·ep·k·cosh(kL)). In the first two theorems, ep is the dielectric's permittivity.

In the third theorem the sheet becomes a film of thickness s, ep is the film's permittivity, and y is the thin-sheet potential per unit charge amplitude, φ(0). For a potential uniform across the film, flux along the film is taken to add ep·s·k² to 1/y in Gauss's law, so the potential per unit charge amplitude becomes 1/(1/y + ep·s·k²).
-/

open Real

namespace ScreeningOfAnElectronSheetBetween

/-- The potential φ satisfies Gauss's law at a sheet of unit charge amplitude: −2·ep·dφ/dz = 1 at z = 0. -/
theorem thin_sheet_potential_satisfies_gauss_law (k L ep : ℝ) (hk : 0 < k) (hL : 0 < L) (hep : 0 < ep) :
    (-2) * ep * deriv (fun z ↦ sinh (k * (L - z)) / (2 * ep * k * cosh (k * L))) 0 = 1 := by
  have hder : HasDerivAt (fun z ↦ sinh (k * (L - z)) / (2 * ep * k * cosh (k * L))) _ 0 :=
    (((hasDerivAt_id' _).const_sub L).const_mul k).sinh.div_const (2 * ep * k * cosh (k * L))
  rw [hder.deriv]
  field_simp
  ring

/-- At the sheet, the potential per unit charge amplitude is φ(0) = tanh(kL)/(2·ep·k). -/
theorem thin_sheet_potential_at_sheet (k L ep : ℝ) (hk : 0 < k) (hL : 0 < L) (hep : 0 < ep) :
    sinh (k * (L - 0)) / (2 * ep * k * cosh (k * L)) = tanh (k * L) / (2 * ep * k) := by
  simp only [Real.sinh_eq, Real.cosh_eq, Real.tanh_eq_sinh_div_cosh]
  field_simp
  ring

/-- The potential per unit charge amplitude with flux along the film included, 1/(1/y + ep·s·k²), has derivative −ep·k²·y² with respect to the film thickness s at s = 0. -/
theorem in_plane_flux_first_order_thickness_coefficient (k ep y : ℝ) (hk : 0 < k) (hep : 0 < ep) (hy : 0 < y) (hne : 1 / y + ep * 0 * k ^ 2 ≠ 0) :
    deriv (fun s ↦ 1 / (1 / y + ep * s * k ^ 2)) 0 = (-ep) * k ^ 2 * y ^ 2 := by
  have hder : HasDerivAt (fun s ↦ 1 / (1 / y + ep * s * k ^ 2)) _ 0 :=
    (hasDerivAt_const _ 1).fun_div ((((hasDerivAt_id' _).const_mul ep).mul_const (k ^ 2)).const_add (1 / y)) (by positivity)
  rw [hder.deriv]
  field_simp
  ring

end ScreeningOfAnElectronSheetBetween
